import Mathlib

/-!
# Driving force for strain-free oxide formation in silicon

Dissolved oxygen and silicon form strain-free SiO₂ inside a silicon crystal. The oxide needs more volume than its own silicon atom vacates; ejecting silicon atoms into interstitial sites or absorbing vacancies supplies the rest. Oxygen, interstitials and vacancies are ideal dilute solutions, and interface energy is left out.

Here q is the Boltzmann constant times temperature, p and s are the supersaturations of oxygen and interstitials (concentration over equilibrium concentration), and log is the natural logarithm. Per SiO₂ unit, y is the number of extra lattice sites needed, the volume ratio of an SiO₂ unit to a silicon site minus 1, and z is the number of vacancies absorbed. The chemical potential of a lattice silicon atom is m, that of oxygen at equilibrium is b, and that of the oxide is m + 2b. Interstitials and vacancies are in recombination equilibrium, so the vacancy potential is −q·log s.
-/

open Real

namespace DrivingForceForStrainFreeOxide

/-- When each SiO₂ unit ejects y interstitials and absorbs no vacancies, the Gibbs energy change per unit, products minus reactants, equals −q·(2 log p − y log s). -/
theorem gibbs_energy_per_oxide_unit_with_interstitial_ejection (q s p y m b : ℝ) (hq : 0 < q) (hs : 0 < s) (hp : 0 < p) (hy : 0 < y) (hm : 0 < m)
    (hb : 0 < b) :
    m + 2 * b + y * (m + q * log s) - (1 + y) * m - 2 * (b + q * log p) = (-q) * (2 * log p - y * log s) := by
  ring

/-- When each SiO₂ unit absorbs z vacancies and ejects y − z interstitials, the Gibbs energy change per unit equals −q·(2 log p − y log s), whatever the value of z. -/
theorem gibbs_energy_per_oxide_unit_with_vacancy_absorption (q s p y z m b : ℝ) (hq : 0 < q) (hs : 0 < s) (hp : 0 < p) (hy : 0 < y) (hz : 0 < z)
    (hm : 0 < m) (hb : 0 < b) :
    m + 2 * b + (y - z) * (m + q * log s) - (1 + y - z) * m - 2 * (b + q * log p) - z * ((-q) * log s) = (-q) * (2 * log p - y * log s) := by
  ring

end DrivingForceForStrainFreeOxide
